import Mathlib

/-!
# Discrete dopant diffusion from a constant-concentration surface: first moment and face fluxes

Dopant diffuses from a surface held at concentration Cₛ, with diffusivity D(C) and Φ(C) = ∫₀^C D(c) dc. Site j lies at depth jh. The flux between neighbours is their drop in Φ divided by h, and the first moment is h²ΣjCⱼ. P0,…,P4 are the values of Φ at sites 0 (surface) to 4.

For D = D₀(1 + b(C/Cₛ)²), Φ = D₀Cₛφ(C/Cₛ) with φ(v) = v + bv³/3. Scaled concentrations, diffusivities and fluxes have units Cₛ, D₀ and D₀Cₛ/h. l and r are the scaled concentrations on a face's shallow and deep sides.

In the two-site chain, site 2 is a collector that site 1 sees as empty. Site 1's scaled concentration u obeys du/dx = φ(1) − 2φ(u), where x is the scaled time D₀t/h². Its stationary value a satisfies 2φ(a) = φ(1).
-/

open Real

namespace DiscreteDopantDiffusionFromAConstant

/-- For positive u, a and b, the difference 2φ(a) − 2φ(u) factorises as (2b/3)(a − u)[(u + a/2)² + 3a²/4 + 3/b]. With a the stationary value, this difference is the filling rate of site 1 in the two-site chain. -/
theorem first_site_rate_factorization (u a b : ℝ) (hu : 0 < u) (ha : 0 < a) (hb : 0 < b) :
    2 * (a + b * a ^ 3 / 3) - 2 * (u + b * u ^ 3 / 3) = 2 * b / 3 * (a - u) * ((u + a / 2) ^ 2 + 3 * a ^ 2 / 4 + 3 / b) := by
  field_simp
  ring

/-- At positive scaled times x, the function u = (1 − exp(−2x))/2 satisfies du/dx = 1 − 2u, the equation of site 1 for constant diffusivity (b = 0). -/
theorem exponential_solves_first_site_equation_for_constant_diffusivity (x : ℝ) (hx : 0 < x) :
    deriv (fun x ↦ (1 - exp ((-2) * x)) / 2) x = 1 - 2 * (1 - exp ((-2) * x)) / 2 := by
  have hder : HasDerivAt (fun x ↦ (1 - exp ((-2) * x)) / 2) _ x :=
    (((hasDerivAt_id' _).const_mul (-2)).exp.const_sub 1).div_const 2
  rw [hder.deriv]
  ring

/-- For four sites with no flux beyond the last, the growth rate of the first moment, written as the sum of the net inflows weighted by depth, equals P0 − P4: the value of Φ at the surface minus its value at the last site. -/
theorem four_site_moment_rate_telescopes_with_reflecting_wall (P0 P1 P2 P3 P4 : ℝ) (hP0 : 0 < P0) (hP1 : 0 < P1) (hP2 : 0 < P2) (hP3 : 0 < P3)
    (hP4 : 0 < P4) :
    P0 - 2 * P1 + P2 + 2 * (P1 - 2 * P2 + P3) + 3 * (P2 - 2 * P3 + P4) + 4 * (P3 - P4) = P0 - P4 := by
  ring

/-- The scaled face flux φ(l) − φ(r) equals the coefficient 1 + b(l² + lr + r²)/3 times the concentration drop l − r. -/
theorem face_flux_eq_coefficient_mul_concentration_drop (l r b : ℝ) (hl : 0 < l) (hr : 0 < r) (hb : 0 < b) :
    l + b * l ^ 3 / 3 - (r + b * r ^ 3 / 3) = (1 + b * (l ^ 2 + l * r + r ^ 2) / 3) * (l - r) := by
  ring

/-- With the mean of the two scaled diffusivities, 1 + b(l² + r²)/2, as face coefficient, the scaled flux equals φ(l) − φ(r) plus b(l − r)³/6. -/
theorem mean_diffusivity_flux_cubic_defect (l r b : ℝ) (hl : 0 < l) (hr : 0 < r) (hb : 0 < b) :
    (1 + b * (l ^ 2 + r ^ 2) / 2) * (l - r) = l + b * l ^ 3 / 3 - (r + b * r ^ 3 / 3) + b * (l - r) ^ 3 / 6 := by
  ring

/-- With the scaled diffusivity at the mean concentration, 1 + b(l + r)²/4, as face coefficient, the scaled flux equals φ(l) − φ(r) minus b(l − r)³/12. -/
theorem mean_concentration_flux_cubic_defect (l r b : ℝ) (hl : 0 < l) (hr : 0 < r) (hb : 0 < b) :
    (1 + b * (l + r) ^ 2 / 4) * (l - r) = l + b * l ^ 3 / 3 - (r + b * r ^ 3 / 3) - b * (l - r) ^ 3 / 12 := by
  ring

/-- In the two-site chain, the cubes of the scaled concentration drops 1 − u (surface to site 1) and u (site 1 to the collector, seen as empty) add up to 1 − 3u(1 − u). -/
theorem two_site_sum_of_cubed_concentration_drops (u : ℝ) (hu : 0 < u) :
    (1 - u) ^ 3 + u ^ 3 = 1 - 3 * u * (1 - u) := by
  ring

end DiscreteDopantDiffusionFromAConstant
